import Mathlib

/-!
# Water entering the gap between two bonded oxide surfaces

Water enters a uniform gap of width H between two rigid, parallel walls from a straight edge. It is an incompressible Newtonian liquid with viscosity mu, surface tension gam and contact angle th (below 90°). Inertia and gravity are neglected. X is the wetted depth and D the pressure drop from mouth to front. At distance y from the midplane, the velocity is D·(H²/4 − y²)/(2·mu·X).

For an edge in equilibrium with air of relative humidity s < 1, kap = −(RT/Vₘ)·ln s > 0 is the amount by which the liquid pressure at the mouth lies below the saturation pressure. Here R is the gas constant, T the temperature and Vₘ the liquid's molar volume. Neglecting gas and saturation pressures, D = 2·gam·cos(th)/H − kap. Starting from zero depth, the squared depth divided by elapsed time is then H·gam·cos(th)/(3·mu) − H²·kap/(6·mu).
-/

open Real

namespace WaterEnteringTheGapBetweenTwo

/-- The parabolic velocity profile is zero at the wall y = H/2. -/
theorem velocity_profile_vanishes_at_wall (H mu X D : ℝ) (hH : 0 < H) (hmu : 0 < mu) (hX : 0 < X) (hD : 0 < D) :
    D * (H ^ 2 / 4 - (H / 2) ^ 2) / (2 * mu * X) = 0 := by
  ring

/-- For an edge in humid air, the squared ingress depth divided by time has zero derivative with respect to the gap width H at H = gam·cos(th)/kap. -/
theorem squared_depth_per_time_stationary_in_gap_width (mu gam kap th : ℝ) (hmu : 0 < mu) (hgam : 0 < gam) (hkap : 0 < kap) (hth : 0 < th) :
    deriv (fun H ↦ H * gam * cos th / (3 * mu) - H ^ 2 * kap / (6 * mu)) (gam * cos th / kap) = 0 := by
  have hder : HasDerivAt (fun H ↦ H * gam * cos th / (3 * mu) - H ^ 2 * kap / (6 * mu)) _ (gam * cos th / kap) :=
    ((((hasDerivAt_id' _).mul_const gam).mul_const (cos th)).div_const (3 * mu)).fun_sub ((((hasDerivAt_id' _).fun_pow 2).mul_const kap).div_const (6 * mu))
  rw [hder.deriv]
  grind

end WaterEnteringTheGapBetweenTwo
